import Mathlib

/-!
# Contact arc and drive torques in rotary infeed grinding of a wafer

A cup wheel with rim radius Ra and angular velocity wa grinds a wafer turning about a parallel axis with angular velocity wb; here both are positive (same sense of rotation). The rim passes through the wafer centre. A contact point lies at angle th, measured at the wheel centre from the direction of the wafer centre, and at distance r from the wafer centre, so r²/2 = Ra²(1 − cos th). Its squared sliding speed is v² = wa²Ra² + wb(wb − wa)r².

Removal is steady, the specific grinding energy is uniform, and each rim element's in-plane force on the wafer points along its sliding velocity. An element's contributions to the spindle and chuck torques are then its cutting power divided by v², times the numerators wa·Ra² − wb·r²/2 and (wb − wa/2)r², respectively.
-/

open Real

namespace ContactArcAndDriveTorquesIn

/-- Along the contact arc, half the squared distance from the wafer centre, Ra²(1 − cos th), has derivative Ra² sin th with respect to the angle th. -/
theorem deriv_half_squared_distance_along_contact_arc (th Ra : ℝ) (hth : 0 < th) (hRa : 0 < Ra) :
    deriv (fun th ↦ Ra ^ 2 * (1 - cos th)) th = Ra ^ 2 * sin th := by
  have hder : HasDerivAt (fun th ↦ Ra ^ 2 * (1 - cos th)) _ th :=
    ((hasDerivAt_id' _).cos.const_sub 1).const_mul (Ra ^ 2)
  rw [hder.deriv]
  ring

/-- The spindle torque numerator times the wheel's angular velocity wa, plus the chuck torque numerator times the wafer's angular velocity wb, equals the squared sliding speed wa²Ra² + wb(wb − wa)r². -/
theorem weighted_torque_numerators_sum_to_squared_sliding_speed (Ra wa wb r : ℝ) (hRa : 0 < Ra) (hwa : 0 < wa) (hwb : 0 < wb) (hr : 0 < r) :
    wa * (wa * Ra ^ 2 - wb * r ^ 2 / 2) + wb * (wb - wa / 2) * r ^ 2 = wa ^ 2 * Ra ^ 2 + wb * (wb - wa) * r ^ 2 := by
  ring

end ContactArcAndDriveTorquesIn
